import Mathlib

/-!
# Effective gate resistance and contact position on a uniform line

A uniform gate line has its resistance and its lossless capacitance to ground spread evenly along its length. A contact without resistance spans its width. The effective resistance is the low-frequency limit of the real part of the impedance from contact to ground. Taken as a premise: with the contact at a fraction x of the length from one end, it equals (1 − 3x(1 − x))/3 times the line's end-to-end resistance.

The symbol d is the distance of the contact from its reference point, an end or the centre, divided by the line's length. The symbol q is the length added to the line beyond a contact at its old end, divided by the original length, with resistance and capacitance per unit length unchanged. All effective resistances are in units of the original line's end-to-end resistance.
-/

open Real

namespace EffectiveGateResistanceAndContactPosition

/-- With the contact a fraction d of the line's length away from one end, the effective resistance is the end-contact value 1/3 minus d(1 − d). -/
theorem effective_resistance_contact_displaced_from_end (d : ℝ) (hd : 0 < d) :
    (1 - 3 * d * (1 - d)) / 3 = 1 / 3 - d * (1 - d) := by
  ring

/-- With the contact displaced from the centre by a fraction d of the line's length, the effective resistance is the centre-contact value 1/12 plus d². -/
theorem effective_resistance_contact_displaced_from_centre (d : ℝ) (hd : 0 < d) :
    (1 - 3 * (1 / 2 + d) * (1 - (1 / 2 + d))) / 3 = 1 / 12 + d ^ 2 := by
  ring

/-- When the line is extended beyond the contact by a fraction q of its original length, the effective resistance is (1 − q + q²)/(3(1 + q)). -/
theorem effective_resistance_line_extended_beyond_contact (q : ℝ) (hq : 0 < q) :
    (1 + q) * ((1 - 3 * (1 / (1 + q)) * (1 - 1 / (1 + q))) / 3) = (1 - q + q ^ 2) / (3 * (1 + q)) := by
  field_simp
  ring

end EffectiveGateResistanceAndContactPosition
